import Mathlib

/-!
# Fluorination of amorphous and crystalline oxides by HF: pressure and temperature slopes

HF fluorinates a metal oxide: MO_(z/2) + z HF → MF_z + (z/2) H₂O, with oxidation state z = zs. Gases are ideal, solids are separate phases without interface energies, and the metastable amorphous oxide and the crystal give the same fluoride. Energies are per mole of metal.

pp and ww are the HF and water partial pressures, pr the standard pressure, Dz the standard Gibbs energy of reaction, Rs the gas constant, Ts the absolute temperature, and th = Rs·Ts.

At the threshold HF pressure, the Gibbs energy of reaction vanishes. At fixed water pressure, crystallisation multiplies this threshold by Λ = exp[g/(zs·Rs·Ts)], where g is the Gibbs energy released by crystallisation.

h0, s0 and cp are enthalpy, entropy and heat-capacity differences (amorphous minus crystalline): h0 and s0 at reference temperature Tr, cp assumed constant. hT is the enthalpy difference at Ts.
-/

open Real

namespace FluorinationOfAmorphousAndCrystallineOxides

/-- At fixed temperature and water pressure, the HF pressure times the derivative of the Gibbs energy of fluorination with respect to that pressure, which is the slope against ln pp, equals −zs·th. -/
theorem fluorination_gibbs_energy_slope_in_log_hf_pressure (zs th pp ww pr Dz : ℝ) (hzs : 0 < zs) (hth : 0 < th) (hpp : 0 < pp) (hww : 0 < ww)
    (hpr : 0 < pr) :
    pp * deriv (fun pp ↦ Dz + th * (zs / 2 * log (ww / pr) - zs * log (pp / pr))) pp = (-zs) * th := by
  have hder : HasDerivAt (fun pp ↦ Dz + th * (zs / 2 * log (ww / pr) - zs * log (pp / pr))) _ pp :=
    ((((((hasDerivAt_id' _).div_const pr).log (by positivity)).const_mul zs).const_sub (zs / 2 * log (ww / pr))).const_mul th).const_add Dz
  rw [hder.deriv]
  field_simp

/-- Let the amorphous and crystalline oxides differ in enthalpy by hT = h0 + cp·(Ts − Tr) and in entropy by s = s0 + cp·ln(Ts/Tr), with h0, s0 and cp positive, so that g = hT − Ts·s. Then the derivative of ln Λ = g/(zs·Rs·Ts) with respect to the temperature Ts equals −hT/(zs·Rs·Ts²). -/
theorem log_threshold_ratio_temperature_derivative (zs Ts Tr h0 s0 cp Rs hT : ℝ) (hzs : 0 < zs) (hTs : 0 < Ts) (hTr : 0 < Tr) (hh0 : 0 < h0)
    (hs0 : 0 < s0) (hcp : 0 < cp) (hRs : 0 < Rs) (ehT : hT = h0 + cp * (Ts - Tr)) :
    deriv (fun Ts ↦ (h0 + cp * (Ts - Tr) - Ts * (s0 + cp * log (Ts / Tr))) / (zs * Rs * Ts)) Ts = (-hT) / (zs * Rs * Ts ^ 2) := by
  subst ehT
  have hder : HasDerivAt (fun Ts ↦ (h0 + cp * (Ts - Tr) - Ts * (s0 + cp * log (Ts / Tr))) / (zs * Rs * Ts)) _ Ts :=
    (((((hasDerivAt_id' _).sub_const Tr).const_mul cp).const_add h0).fun_sub ((hasDerivAt_id' _).fun_mul (((((hasDerivAt_id' _).div_const Tr).log (by positivity)).const_mul cp).const_add s0))).fun_div ((hasDerivAt_id' _).const_mul (zs * Rs)) (by positivity)
  rw [hder.deriv]
  field_simp
  ring

end FluorinationOfAmorphousAndCrystallineOxides
